import Mathlib

/-!
# Cooperative ligand exchange of diethylzinc with surface hydroxyls

Diethylzinc exchanges an ethyl ligand irreversibly with immobile surface hydroxyls, all unreacted at the start. A hydroxyl with m of its z neighbours reacted reacts at the rate k(1 + b·m/z), with k constant and b > 0. The time t enters as x = kt.

Random mixing treats neighbours as independent. It gives the unreacted fraction u0 = (1 + b)/(E0 + b), with E0 = exp((1 + b)x); q is the reacted fraction as a free variable. For a neighbour network without closed loops, ep = 2/z, and L stands for x + ln u0 − b/(1 + b) + b(1 + x·E0)/(E0 + b).

On a lattice of equivalent sites, (b/z)·G1 is, to first order in b, the probability that two given neighbours are both unreacted minus the square of the unreacted fraction. Here G1 = 2exp(−2x)(x − 1 + exp(−x)).
-/

open Real

namespace CooperativeLigandExchangeOfDiethylzincWith

/-- If the unreacted fraction is u0 = (1 + b)/(E0 + b), the reacted fraction 1 − u0 equals (E0 − 1)/(E0 + b). -/
theorem reacted_fraction_random_mixing (x b E0 u0 : ℝ) (hx : 0 < x) (hb : 0 < b) (eE0 : E0 = exp ((1 + b) * x))
    (eu0 : u0 = (1 + b) / (E0 + b)) :
    1 - u0 = (E0 - 1) / (E0 + b) := by
  subst eu0 eE0
  field_simp
  ring

/-- The derivative of the random-mixing reacted fraction with respect to x is the unreacted fraction u0 times 1 + b(1 − u0). -/
theorem reacted_fraction_satisfies_random_mixing_rate_law (x b E0 u0 : ℝ) (hx : 0 < x) (hb : 0 < b) (eE0 : E0 = exp ((1 + b) * x))
    (eu0 : u0 = (1 + b) / (E0 + b)) :
    deriv (fun x ↦ 1 - (1 + b) / (exp ((1 + b) * x) + b)) x = u0 * (1 + b * (1 - u0)) := by
  subst eu0 eE0
  have hder : HasDerivAt (fun x ↦ 1 - (1 + b) / (exp ((1 + b) * x) + b)) _ x :=
    ((hasDerivAt_const _ (1 + b)).fun_div (((hasDerivAt_id' _).const_mul (1 + b)).exp.add_const b) (by positivity)).const_sub 1
  rw [hder.deriv]
  field_simp
  ring

/-- The derivative of the random-mixing rate (1 − q)(1 + bq) with respect to the reacted fraction q is zero at q = (b − 1)/(2b). -/
theorem random_mixing_rate_stationary_at_inflection_coverage (b : ℝ) (hb : 0 < b) :
    deriv (fun q ↦ (1 - q) * (1 + b * q)) ((b - 1) / (2 * b)) = 0 := by
  have hder : HasDerivAt (fun q ↦ (1 - q) * (1 + b * q)) _ ((b - 1) / (2 * b)) :=
    ((hasDerivAt_id' _).const_sub 1).fun_mul (((hasDerivAt_id' _).const_mul b).const_add 1)
  rw [hder.deriv]
  field_simp
  ring

/-- For the loop-free network, the derivative of the logarithm of the unreacted fraction with respect to ep, at fixed x and b, equals L at ep = 0. -/
theorem deriv_log_unreacted_fraction_at_many_neighbour_limit (x b E0 u0 L : ℝ) (hx : 0 < x) (hb : 0 < b)
    (hne : exp ((1 + b * (1 - 0)) * x) + b * (1 - 0) ≠ 0) (eE0 : E0 = exp ((1 + b) * x))
    (eu0 : u0 = (1 + b) / (E0 + b))
    (eL : L = x + log u0 - b / (1 + b) + b * (1 + x * E0) / (E0 + b)) :
    deriv (fun ep ↦ (-x) + (x + log ((1 + b * (1 - ep)) / (exp ((1 + b * (1 - ep)) * x) + b * (1 - ep)))) / (1 - ep)) 0 = L := by
  subst eL eu0 eE0
  have hder : HasDerivAt (fun ep ↦ (-x) + (x + log ((1 + b * (1 - ep)) / (exp ((1 + b * (1 - ep)) * x) + b * (1 - ep)))) / (1 - ep)) _ 0 :=
    ((((((((hasDerivAt_id' _).const_sub 1).const_mul b).const_add 1).fun_div ((((((hasDerivAt_id' _).const_sub 1).const_mul b).const_add 1).mul_const x).exp.fun_add (((hasDerivAt_id' _).const_sub 1).const_mul b)) (by positivity)).log (by positivity)).const_add x).fun_div ((hasDerivAt_id' _).const_sub 1) (by positivity)).const_add (-x)
  rw [hder.deriv]
  field_simp
  ring

/-- The derivative of the pair-correlation coefficient G1 with respect to x equals −2·G1 + 2exp(−2x)(1 − exp(−x)). -/
theorem pair_correlation_coefficient_satisfies_rate_equation (x G1 : ℝ) (hx : 0 < x) (eG1 : G1 = 2 * exp ((-2) * x) * (x - 1 + exp (-x))) :
    deriv (fun x ↦ 2 * exp ((-2) * x) * (x - 1 + exp (-x))) x = (-2) * G1 + 2 * exp ((-2) * x) * (1 - exp (-x)) := by
  subst eG1
  have hder : HasDerivAt (fun x ↦ 2 * exp ((-2) * x) * (x - 1 + exp (-x))) _ x :=
    (((hasDerivAt_id' _).const_mul (-2)).exp.const_mul 2).fun_mul (((hasDerivAt_id' _).sub_const 1).fun_add (hasDerivAt_id' _).fun_neg.exp)
  rw [hder.deriv]
  ring

end CooperativeLigandExchangeOfDiethylzincWith
